import Mathlib

/-!
# Mixed potential of a rotating disc in electroless plating

An isolated disc rotates at angular speed w in an electroless plating bath. Oxidation of a reductant and reduction of a metal ion carry equal currents at the mixed potential E. Both reactions are irreversible and first order, with transport-limited currents proportional to √w.

At distance zz from the disc the axial velocity is −kap·zz². Dd is a diffusion coefficient, and prof is the concentration gradient divided by its surface value.

The Tafel coefficients ba (oxidation) and bc (reduction) are potentials per unit of natural logarithm of current. With one reaction at its transport limit, Q·√w is the current density the other would have at E with bulk concentration at the surface; A0 is that current density at potential zero.

ta and tc are the current divided by the reductant's and the metal ion's limiting current, N = ba·(1 − tc) + bc·(1 − ta), and S is dE/d(ln w).
-/

open Real

namespace MixedPotentialOfARotatingDisc

/-- The relative concentration gradient exp(−kap·zz³/(3·Dd)) satisfies the steady convection–diffusion balance. Dd times its derivative with respect to zz equals the axial velocity −kap·zz² times the relative gradient. -/
theorem gradient_profile_satisfies_convection_diffusion_balance (zz Dd kap prof : ℝ) (hzz : 0 < zz) (hDd : 0 < Dd) (hkap : 0 < kap)
    (eprof : prof = exp ((-kap) * zz ^ 3 / (3 * Dd))) :
    Dd * deriv (fun zz ↦ exp ((-kap) * zz ^ 3 / (3 * Dd))) zz = (-kap) * zz ^ 2 * prof := by
  subst eprof
  have hder : HasDerivAt (fun zz ↦ exp ((-kap) * zz ^ 3 / (3 * Dd))) _ zz :=
    ((((hasDerivAt_id' _).fun_pow 3).const_mul (-kap)).div_const (3 * Dd)).exp
  rw [hder.deriv]
  field_simp
  ring

/-- The mixed potential ba·ln(Q·√w/A0), for the metal ion at its transport limit, has the slope +ba/2 with respect to ln w. -/
theorem metal_ion_limited_potential_slope (ba w Q A0 : ℝ) (hba : 0 < ba) (hw : 0 < w) (hQ : 0 < Q) (hA0 : 0 < A0) :
    w * deriv (fun w ↦ ba * log (Q * √w / A0)) w = ba / 2 := by
  have hder : HasDerivAt (fun w ↦ ba * log (Q * √w / A0)) _ w :=
    (((((hasDerivAt_id' _).sqrt (by positivity)).const_mul Q).div_const A0).log (by positivity)).const_mul ba
  rw [hder.deriv]
  grind

/-- The mixed potential −bc·ln(Q·√w/A0), for the reductant at its transport limit, has the slope −bc/2 with respect to ln w. -/
theorem reductant_limited_potential_slope (bc w Q A0 : ℝ) (hbc : 0 < bc) (hw : 0 < w) (hQ : 0 < Q) (hA0 : 0 < A0) :
    w * deriv (fun w ↦ (-bc) * log (Q * √w / A0)) w = (-bc) / 2 := by
  have hder : HasDerivAt (fun w ↦ (-bc) * log (Q * √w / A0)) _ w :=
    (((((hasDerivAt_id' _).sqrt (by positivity)).const_mul Q).div_const A0).log (by positivity)).const_mul (-bc)
  rw [hder.deriv]
  grind

/-- If the slope is S = ba·bc·(tc − ta)/(2·N), then one minus the ratio of S to the reductant-limited slope −bc/2 equals (ba + bc)·(1 − ta)/N. -/
theorem one_minus_slope_ratio_to_reductant_limited_value (ba bc ta tc N S : ℝ) (hba : 0 < ba) (hbc : 0 < bc) (hta : 0 < ta) (htc : 0 < tc)
    (hne : 2 * N ≠ 0) (hne1 : N ≠ 0) (eN : N = ba * (1 - tc) + bc * (1 - ta))
    (eS : S = ba * bc * (tc - ta) / (2 * N)) :
    1 + S / (bc / 2) = (ba + bc) * (1 - ta) / N := by
  subst eS eN
  field_simp
  ring

/-- If the slope is S = ba·bc·(tc − ta)/(2·N), then one minus the ratio of S to the metal-ion-limited slope +ba/2 equals (ba + bc)·(1 − tc)/N. -/
theorem one_minus_slope_ratio_to_metal_ion_limited_value (ba bc ta tc N S : ℝ) (hba : 0 < ba) (hbc : 0 < bc) (hta : 0 < ta) (htc : 0 < tc)
    (hne : 2 * N ≠ 0) (hne1 : N ≠ 0) (eN : N = ba * (1 - tc) + bc * (1 - ta))
    (eS : S = ba * bc * (tc - ta) / (2 * N)) :
    1 - S / (ba / 2) = (ba + bc) * (1 - tc) / N := by
  subst eS eN
  field_simp
  ring

end MixedPotentialOfARotatingDisc
